import Mathlib

/-!
# Gel point of a TEOS–MTES sol and its response to a third precursor

Tetraethoxysilane (TEOS, functionality 4) and methyltriethoxysilane (MTES, functionality 3) condense through Si–O–Si bonds. Functionality is the number of ethoxy groups on a molecule, hydrolysed ones included. All groups are equally reactive, and bonds form no loops. The gel point is the lowest conversion (fraction of groups used up in bonds) at which the mean cluster size diverges. It is 1/(fₑ − 1), where fₑ = Σnᵢfᵢ²/Σnᵢfᵢ for mole numbers nᵢ and functionalities fᵢ.

In the two-component sol, x is the mole fraction of MTES, fex the value of fₑ and pcx the gel point as a function of x. In the other sol, y moles of a precursor of functionality g are added to one mole each of TEOS and MTES; feg is its fₑ and pcg its gel point as a function of g and y. The gel point without the addition is p0 = 7/18.
-/

open Real

namespace GelPointOfATeosMtes

/-- For a TEOS–MTES sol with MTES mole fraction x, the gel point 1/(fex − 1) equals (4 − x)/(12 − 6x). -/
theorem gel_point_from_mtes_fraction (x fex pcx : ℝ) (hx : 0 < x) (hne : 3 * x + 4 * (1 - x) ≠ 0) (hne1 : 12 - 6 * x ≠ 0)
    (hne2 : fex - 1 ≠ 0) (efex : fex = (9 * x + 16 * (1 - x)) / (3 * x + 4 * (1 - x)))
    (epcx : pcx = (4 - x) / (12 - 6 * x)) :
    1 / (fex - 1) = pcx := by
  subst epcx efex
  grind

/-- With y moles of a precursor of functionality g added to one mole each of TEOS and MTES, the gel point 1/(feg − 1) equals (7 + gy)/(18 + g(g − 1)y). -/
theorem gel_point_with_third_precursor (y g feg pcg : ℝ) (hy : 0 < y) (hg : 0 < g) (hne : 18 + g * (g - 1) * y ≠ 0)
    (hne1 : feg - 1 ≠ 0) (efeg : feg = (3 ^ 2 + 4 ^ 2 + y * g ^ 2) / (3 + 4 + y * g))
    (epcg : pcg = (7 + g * y) / (18 + g * (g - 1) * y)) :
    1 / (feg - 1) = pcg := by
  subst epcg efeg
  field_simp
  ring

/-- Adding y moles of the third precursor shifts the gel point from p0 by g(25 − 7g)y/18², divided by 1 + g(g − 1)y/18. -/
theorem gel_point_shift_by_third_precursor (y g p0 pcg : ℝ) (hy : 0 < y) (hg : 0 < g) (hne : 18 + g * (g - 1) * y ≠ 0)
    (hne1 : 1 + g * (g - 1) * y / 18 ≠ 0) (ep0 : p0 = 7 / 18)
    (epcg : pcg = (7 + g * y) / (18 + g * (g - 1) * y)) :
    pcg - p0 = g * (25 - 7 * g) * y / 18 ^ 2 / (1 + g * (g - 1) * y / 18) := by
  subst epcg ep0
  grind

/-- The derivative of the gel point with respect to the added amount y, taken at y = 0, is g(25 − 7g)/18². -/
theorem gel_point_slope_at_zero_dose (g : ℝ) (hg : 0 < g) (hne : 18 + g * (g - 1) * 0 ≠ 0) :
    deriv (fun y ↦ (7 + g * y) / (18 + g * (g - 1) * y)) 0 = g * (25 - 7 * g) / 18 ^ 2 := by
  have hder : HasDerivAt (fun y ↦ (7 + g * y) / (18 + g * (g - 1) * y)) _ 0 :=
    (((hasDerivAt_id' _).const_mul g).const_add 7).fun_div (((hasDerivAt_id' _).const_mul (g * (g - 1))).const_add 18) (by positivity)
  rw [hder.deriv]
  ring

end GelPointOfATeosMtes
